import Mathlib

/-!
# Minimum line width in the Caglioti–Paoletti–Ricci resolution function

Neutrons from a uniform source pass collimator 1, a mosaic monochromator, collimator 2, a powder that adds no width, and collimator 3. Scattering is elastic and planar, deviations are kept to first order, and monochromator and powder turn the beam in opposite senses. The collimator transmissions and mosaic spread are Gaussians with full widths at half maximum (FWHM) a1, a2, a3 and b, respectively. With Bragg angles θM (monochromator) and θ (powder), tM = tanθM and t = tanθ; rr and rp are two values of r = t/tM. A line's squared FWHM on the 2θ scale is taken as H² = Us·t² + Vs·t + Ws, with coefficients given in the hypotheses. Ds abbreviates a1²+a2²+4b², and Ss abbreviates a1²a2²+a1²b²+a2²b². H0sq is the minimum of H², and r0s is the value of r there.
-/

open Real

namespace MinimumLineWidthInTheCaglioti

/-- The squared line width Us·t² + Vs·t + Ws equals H0sq + (4·Ss/Ds)(t/tM − r0s)², where H0sq = a3² + 1/(1/a1² + 1/a2² + 1/b²) and r0s = a2²(a1² + 2b²)/(2·Ss). -/
theorem squared_width_completed_square (a1 a2 a3 b tM t Ds H0sq Ss Us Vs Ws r0s : ℝ) (ha1 : 0 < a1) (ha2 : 0 < a2)
    (ha3 : 0 < a3) (hb : 0 < b) (htM : 0 < tM) (ht : 0 < t)
    (eDs : Ds = a1 ^ 2 + a2 ^ 2 + 4 * b ^ 2)
    (eH0sq : H0sq = a3 ^ 2 + 1 / (1 / a1 ^ 2 + 1 / a2 ^ 2 + 1 / b ^ 2))
    (eSs : Ss = a1 ^ 2 * a2 ^ 2 + a1 ^ 2 * b ^ 2 + a2 ^ 2 * b ^ 2)
    (eUs : Us = 4 * Ss / (Ds * tM ^ 2))
    (eVs : Vs = (-4) * a2 ^ 2 * (a1 ^ 2 + 2 * b ^ 2) / (Ds * tM))
    (eWs : Ws = a3 ^ 2 + a2 ^ 2 * (a1 ^ 2 + 4 * b ^ 2) / Ds)
    (er0s : r0s = a2 ^ 2 * (a1 ^ 2 + 2 * b ^ 2) / (2 * Ss)) :
    Us * t ^ 2 + Vs * t + Ws = H0sq + 4 * Ss / Ds * (t / tM - r0s) ^ 2 := by
  subst er0s eWs eVs eUs eSs eH0sq eDs
  field_simp
  ring

/-- The vertex of the squared line width as a parabola in tanθ, at −Vs/(2·Us), lies at r0s·tanθM. -/
theorem vertex_position_eq_r0_mul_tan_monochromator_angle (a1 a2 b tM Ds Ss Us Vs r0s : ℝ) (ha1 : 0 < a1) (ha2 : 0 < a2) (hb : 0 < b)
    (htM : 0 < tM) (eDs : Ds = a1 ^ 2 + a2 ^ 2 + 4 * b ^ 2)
    (eSs : Ss = a1 ^ 2 * a2 ^ 2 + a1 ^ 2 * b ^ 2 + a2 ^ 2 * b ^ 2)
    (eUs : Us = 4 * Ss / (Ds * tM ^ 2))
    (eVs : Vs = (-4) * a2 ^ 2 * (a1 ^ 2 + 2 * b ^ 2) / (Ds * tM))
    (er0s : r0s = a2 ^ 2 * (a1 ^ 2 + 2 * b ^ 2) / (2 * Ss)) :
    (-Vs) / (2 * Us) = r0s * tM := by
  subst er0s eVs eUs eSs eDs
  field_simp

/-- The denominator 2·Ss of r0s exceeds its numerator a2²(a1² + 2b²) by a1²(a2² + 2b²). -/
theorem r0_denominator_sub_numerator (a1 a2 b Ss : ℝ) (ha1 : 0 < a1) (ha2 : 0 < a2) (hb : 0 < b)
    (eSs : Ss = a1 ^ 2 * a2 ^ 2 + a1 ^ 2 * b ^ 2 + a2 ^ 2 * b ^ 2) :
    2 * Ss - a2 ^ 2 * (a1 ^ 2 + 2 * b ^ 2) = a1 ^ 2 * (a2 ^ 2 + 2 * b ^ 2) := by
  subst eSs
  ring

/-- The widths of the first two collimators and the mosaic width satisfy (a1² + 4b²)·Ss − a2²(a1² + 2b²)² = a1²b²·Ds. -/
theorem collimator_mosaic_width_identity (a1 a2 b Ds Ss : ℝ) (ha1 : 0 < a1) (ha2 : 0 < a2) (hb : 0 < b)
    (eDs : Ds = a1 ^ 2 + a2 ^ 2 + 4 * b ^ 2)
    (eSs : Ss = a1 ^ 2 * a2 ^ 2 + a1 ^ 2 * b ^ 2 + a2 ^ 2 * b ^ 2) :
    (a1 ^ 2 + 4 * b ^ 2) * Ss - a2 ^ 2 * (a1 ^ 2 + 2 * b ^ 2) ^ 2 = a1 ^ 2 * b ^ 2 * Ds := by
  subst eSs eDs
  ring

/-- The vertex value Ws − Vs²/(4·Us) of the squared line width equals H0sq = a3² + 1/(1/a1² + 1/a2² + 1/b²), which does not contain the take-off angle 2θM. -/
theorem vertex_value_independent_of_take_off_angle (a1 a2 a3 b tM H0sq Ds Ss Us Vs Ws : ℝ) (ha1 : 0 < a1) (ha2 : 0 < a2) (ha3 : 0 < a3)
    (hb : 0 < b) (htM : 0 < tM)
    (eH0sq : H0sq = a3 ^ 2 + 1 / (1 / a1 ^ 2 + 1 / a2 ^ 2 + 1 / b ^ 2))
    (eDs : Ds = a1 ^ 2 + a2 ^ 2 + 4 * b ^ 2)
    (eSs : Ss = a1 ^ 2 * a2 ^ 2 + a1 ^ 2 * b ^ 2 + a2 ^ 2 * b ^ 2)
    (eUs : Us = 4 * Ss / (Ds * tM ^ 2))
    (eVs : Vs = (-4) * a2 ^ 2 * (a1 ^ 2 + 2 * b ^ 2) / (Ds * tM))
    (eWs : Ws = a3 ^ 2 + a2 ^ 2 * (a1 ^ 2 + 4 * b ^ 2) / Ds) :
    Ws - Vs ^ 2 / (4 * Us) = H0sq := by
  subst eWs eVs eUs eSs eDs eH0sq
  field_simp
  ring

/-- The minimum squared width H0sq = a3² + 1/(1/a1² + 1/a2² + 1/b²) can also be written as a3² + a1²a2²b²/Ss. -/
theorem minimum_squared_width_product_form (a1 a2 a3 b H0sq Ss : ℝ) (ha1 : 0 < a1) (ha2 : 0 < a2) (ha3 : 0 < a3) (hb : 0 < b)
    (eH0sq : H0sq = a3 ^ 2 + 1 / (1 / a1 ^ 2 + 1 / a2 ^ 2 + 1 / b ^ 2))
    (eSs : Ss = a1 ^ 2 * a2 ^ 2 + a1 ^ 2 * b ^ 2 + a2 ^ 2 * b ^ 2) :
    H0sq = a3 ^ 2 + a1 ^ 2 * a2 ^ 2 * b ^ 2 / Ss := by
  subst eSs eH0sq
  field_simp
  ring

/-- The expression Us − Vs²/(4·Ws), the vertex value of H²/tan²θ as a parabola in cotθ, equals Us·H0sq/Ws. -/
theorem vertex_value_of_squared_width_over_tan_sq (a1 a2 a3 b tM H0sq Ds Ss Us Vs Ws : ℝ) (ha1 : 0 < a1) (ha2 : 0 < a2) (ha3 : 0 < a3)
    (hb : 0 < b) (htM : 0 < tM)
    (eH0sq : H0sq = a3 ^ 2 + 1 / (1 / a1 ^ 2 + 1 / a2 ^ 2 + 1 / b ^ 2))
    (eDs : Ds = a1 ^ 2 + a2 ^ 2 + 4 * b ^ 2)
    (eSs : Ss = a1 ^ 2 * a2 ^ 2 + a1 ^ 2 * b ^ 2 + a2 ^ 2 * b ^ 2)
    (eUs : Us = 4 * Ss / (Ds * tM ^ 2))
    (eVs : Vs = (-4) * a2 ^ 2 * (a1 ^ 2 + 2 * b ^ 2) / (Ds * tM))
    (eWs : Ws = a3 ^ 2 + a2 ^ 2 * (a1 ^ 2 + 4 * b ^ 2) / Ds) :
    Us - Vs ^ 2 / (4 * Ws) = Us * H0sq / Ws := by
  subst eWs eVs eUs eSs eDs eH0sq
  field_simp
  ring

/-- The squared line width at tanθ = rr·tM minus that at tanθ = rp·tM, with the common term Ws cancelled, equals (4·Ss/Ds)(rr − rp)(rr + rp − 2·r0s). -/
theorem squared_width_difference_factorization (a1 a2 b tM rr rp Ds Ss Us Vs r0s : ℝ) (ha1 : 0 < a1) (ha2 : 0 < a2) (hb : 0 < b)
    (htM : 0 < tM) (hrr : 0 < rr) (hrp : 0 < rp) (eDs : Ds = a1 ^ 2 + a2 ^ 2 + 4 * b ^ 2)
    (eSs : Ss = a1 ^ 2 * a2 ^ 2 + a1 ^ 2 * b ^ 2 + a2 ^ 2 * b ^ 2)
    (eUs : Us = 4 * Ss / (Ds * tM ^ 2))
    (eVs : Vs = (-4) * a2 ^ 2 * (a1 ^ 2 + 2 * b ^ 2) / (Ds * tM))
    (er0s : r0s = a2 ^ 2 * (a1 ^ 2 + 2 * b ^ 2) / (2 * Ss)) :
    Us * (rr * tM) ^ 2 + Vs * rr * tM - (Us * (rp * tM) ^ 2 + Vs * rp * tM) = 4 * Ss / Ds * (rr - rp) * (rr + rp - 2 * r0s) := by
  subst er0s eVs eUs eSs eDs
  field_simp
  ring

end MinimumLineWidthInTheCaglioti
